import Mathlib

/-!
# Bohart–Adams breakthrough of an irreversible purifier bed

A gas with constant impurity concentration cc enters a fresh, impurity-free bed in plug flow at constant superficial velocity vv. The bed binds the impurity irreversibly at the rate kk·cfield·(qq − qfield), with constant uptake coefficient kk, local gas concentration cfield, bound amount per bed volume qfield and its largest value qq. The void fraction is ee, the distance from the inlet zz and the time since the feed was switched on tt.

Z (also ZZ) = kk·qq·zz/vv is the dimensionless distance, and T (also TT) = kk·cc·(tt − ee·zz/vv) the dimensionless time since the feed reached zz. Behind the feed front, with w = exp T + exp Z − 1, the relative concentration cfield/cc is u = exp T/w, and the free fraction of the capacity is s = exp Z/w.
-/

open Real

namespace BohartAdamsBreakthroughOfAnIrreversible

/-- The derivative of ln w with respect to the dimensionless time T, at fixed Z, is the relative concentration u. -/
theorem deriv_log_w_in_time_eq_relative_concentration (Z T w u : ℝ) (hZ : 0 < Z) (hT : 0 < T) (hne : w ≠ 0) (ew : w = exp T + exp Z - 1)
    (eu : u = exp T / w) :
    deriv (fun T ↦ log (exp T + exp Z - 1)) T = u := by
  subst eu ew
  have hder : HasDerivAt (fun T ↦ log (exp T + exp Z - 1)) _ T :=
    (((hasDerivAt_id' _).exp.add_const (exp Z)).sub_const 1).log (by positivity)
  rw [hder.deriv]
  ring

/-- The derivative of ln w with respect to the dimensionless distance Z, at fixed T, is the free fraction s of the capacity. -/
theorem deriv_log_w_in_distance_eq_free_fraction (Z T w s : ℝ) (hZ : 0 < Z) (hT : 0 < T) (hne : w ≠ 0) (ew : w = exp T + exp Z - 1)
    (es : s = exp Z / w) :
    deriv (fun Z ↦ log (exp T + exp Z - 1)) Z = s := by
  subst es ew
  have hder : HasDerivAt (fun Z ↦ log (exp T + exp Z - 1)) _ Z :=
    (((hasDerivAt_id' _).exp.const_add (exp T)).sub_const 1).log (by positivity)
  rw [hder.deriv]
  ring

/-- The formula for the relative concentration satisfies the dimensionless impurity balance ∂u/∂Z = −u·s. -/
theorem relative_concentration_satisfies_balance (Z T w s u : ℝ) (hZ : 0 < Z) (hT : 0 < T) (hne : w ≠ 0) (hne1 : exp T + exp Z - 1 ≠ 0)
    (ew : w = exp T + exp Z - 1) (es : s = exp Z / w) (eu : u = exp T / w) :
    deriv (fun Z ↦ exp T / (exp T + exp Z - 1)) Z = (-u) * s := by
  subst eu es ew
  have hder : HasDerivAt (fun Z ↦ exp T / (exp T + exp Z - 1)) _ Z :=
    (hasDerivAt_const _ (exp T)).fun_div (((hasDerivAt_id' _).exp.const_add (exp T)).sub_const 1) hne1
  rw [hder.deriv]
  field_simp
  ring

/-- The formula for the free fraction of the capacity satisfies the dimensionless uptake law ∂s/∂T = −u·s. -/
theorem free_fraction_satisfies_uptake_law (Z T w s u : ℝ) (hZ : 0 < Z) (hT : 0 < T) (hne : w ≠ 0) (hne1 : exp T + exp Z - 1 ≠ 0)
    (ew : w = exp T + exp Z - 1) (es : s = exp Z / w) (eu : u = exp T / w) :
    deriv (fun T ↦ exp Z / (exp T + exp Z - 1)) T = (-u) * s := by
  subst eu es ew
  have hder : HasDerivAt (fun T ↦ exp Z / (exp T + exp Z - 1)) _ T :=
    (hasDerivAt_const _ (exp Z)).fun_div (((hasDerivAt_id' _).exp.add_const (exp Z)).sub_const 1) hne1
  rw [hder.deriv]
  field_simp
  ring

/-- At the bed inlet, Z = 0, the formula for the relative concentration gives 1, the feed value. -/
theorem relative_concentration_at_inlet_eq_one (T : ℝ) (hT : 0 < T) (hne : exp T + exp 0 - 1 ≠ 0) :
    exp T / (exp T + exp 0 - 1) = 1 := by
  norm_num

/-- At the moment the feed arrives, T = 0, the formula for the free fraction of the capacity gives 1. -/
theorem free_fraction_at_feed_arrival_eq_one (Z : ℝ) (hZ : 0 < Z) (hne : exp 0 + exp Z - 1 ≠ 0) :
    exp Z / (exp 0 + exp Z - 1) = 1 := by
  norm_num

/-- At a fixed position, the time derivative of the formula for the bound amount equals kk·cfield·(qq − qfield). This is the uptake law in dimensional quantities. -/
theorem bound_amount_satisfies_uptake_law (zz tt kk qq cc vv ee TT ZZ cfield qfield : ℝ) (hzz : 0 < zz) (htt : 0 < tt)
    (hkk : 0 < kk) (hqq : 0 < qq) (hcc : 0 < cc) (hvv : 0 < vv) (hee : 0 < ee)
    (hne : exp TT + exp ZZ - 1 ≠ 0)
    (hne1 : exp (kk * cc * (tt - ee * zz / vv)) + exp (kk * qq * zz / vv) - 1 ≠ 0)
    (eTT : TT = kk * cc * (tt - ee * zz / vv)) (eZZ : ZZ = kk * qq * zz / vv)
    (ecfield : cfield = cc * exp TT / (exp TT + exp ZZ - 1))
    (eqfield : qfield = qq * (1 - exp ZZ / (exp TT + exp ZZ - 1))) :
    deriv (fun tt ↦ qq * (1 - exp (kk * qq * zz / vv) / (exp (kk * cc * (tt - ee * zz / vv)) + exp (kk * qq * zz / vv) - 1))) tt = kk * cfield * (qq - qfield) := by
  subst eqfield ecfield eZZ eTT
  have hder : HasDerivAt (fun tt ↦ qq * (1 - exp (kk * qq * zz / vv) / (exp (kk * cc * (tt - ee * zz / vv)) + exp (kk * qq * zz / vv) - 1))) _ tt :=
    (((hasDerivAt_const _ (exp (kk * qq * zz / vv))).fun_div (((((hasDerivAt_id' _).sub_const (ee * zz / vv)).const_mul (kk * cc)).exp.add_const (exp (kk * qq * zz / vv))).sub_const 1) hne1).const_sub 1).const_mul qq
  rw [hder.deriv]
  grind

/-- At fixed Z, the relative concentration changes with the dimensionless time T at the rate exp T·(exp Z − 1)/w². -/
theorem deriv_relative_concentration_in_time (Z T w : ℝ) (hZ : 0 < Z) (hT : 0 < T) (hne : exp T + exp Z - 1 ≠ 0) (hne1 : w ^ 2 ≠ 0)
    (ew : w = exp T + exp Z - 1) :
    deriv (fun T ↦ exp T / (exp T + exp Z - 1)) T = exp T * (exp Z - 1) / w ^ 2 := by
  subst ew
  have hder : HasDerivAt (fun T ↦ exp T / (exp T + exp Z - 1)) _ T :=
    (hasDerivAt_id' _).exp.fun_div (((hasDerivAt_id' _).exp.add_const (exp Z)).sub_const 1) hne
  rw [hder.deriv]
  ring

end BohartAdamsBreakthroughOfAnIrreversible
